import Mathlib

/-!
# Curling of a released foil: a stressed silicon film on a silicon crystal

A silicon film of thickness a carries uniform in-plane tensile stress s before release from rest on an unstressed silicon crystal of thickness b. Both layers share the modulus Mm = E/(1 − ν²), with Young's modulus E and Poisson ratio ν. Strains are small and linearly elastic, the faces are traction-free, and the strain along the roll axis stays unchanged. Net force and moment vanish in the rolling direction.

Releasing the two-layer foil adds the strain e0x − kap·z in that direction, where z runs from the mid-plane toward the film, e0x is the mid-plane strain change, and kap is the curvature, positive with the film inside. Force and moment balance give e0x = −s·a/(Mm·(a + b)) and kap = 6·s·a·b/(Mm·(a + b)³); the theorems take these expressions as given. The symbol x denotes 1/2 − ν. The quantities a, b, s, Mm and x are positive.
-/

open Real

namespace CurlingOfAReleasedFoilA

/-- The curvature times the total thickness equals s/Mm times 6f(1 − f), where f = a/(a + b) is the film's fraction of the thickness. -/
theorem curvature_times_total_thickness_in_terms_of_film_fraction (a b s Mm kap : ℝ) (ha : 0 < a) (hb : 0 < b) (hs : 0 < s) (hMm : 0 < Mm)
    (ekap : kap = 6 * s * a * b / (Mm * (a + b) ^ 3)) :
    kap * (a + b) = s / Mm * 6 * (a / (a + b)) * (1 - a / (a + b)) := by
  subst ekap
  field_simp
  ring

/-- When film and crystal both have thickness b, the curvature is 3s/(2·Mm·t), where t = 2b is the total thickness. -/
theorem curvature_for_equal_thicknesses (b s Mm : ℝ) (hb : 0 < b) (hs : 0 < s) (hMm : 0 < Mm) :
    6 * s * b * b / (Mm * (b + b) ^ 3) = 3 * s / (2 * Mm * (2 * b)) := by
  field_simp
  ring

/-- When the film thickness is half the crystal thickness b, the curvature is 8s/(9·Mm·b). -/
theorem curvature_for_film_half_as_thick_as_crystal (b s Mm : ℝ) (hb : 0 < b) (hs : 0 < s) (hMm : 0 < Mm) :
    6 * s * (b / 2) * b / (Mm * (b / 2 + b) ^ 3) = 8 * s / (9 * Mm * b) := by
  field_simp
  ring

/-- When the crystal thickness is half the film thickness a, the curvature is 8s/(9·Mm·a). -/
theorem curvature_for_crystal_half_as_thick_as_film (a s Mm : ℝ) (ha : 0 < a) (hs : 0 < s) (hMm : 0 < Mm) :
    6 * s * a * (a / 2) / (Mm * (a + a / 2) ^ 3) = 8 * s / (9 * Mm * a) := by
  field_simp
  ring

/-- With total thickness t = a + b, the curvature is exactly 6·s·a/(Mm·t²) times the factor 1 − a/t. -/
theorem curvature_in_terms_of_film_and_total_thickness (a b s Mm kap : ℝ) (ha : 0 < a) (hb : 0 < b) (hs : 0 < s) (hMm : 0 < Mm)
    (ekap : kap = 6 * s * a * b / (Mm * (a + b) ^ 3)) :
    kap = 6 * s * a / (Mm * (a + b) ^ 2) * (1 - a / (a + b)) := by
  subst ekap
  field_simp
  ring

/-- For Poisson ratio ν = 1/2 − x, the factor 1 − ν² equals 3/4 + x − x². -/
theorem poisson_factor_expanded_about_one_half (x : ℝ) (hx : 0 < x) :
    1 - (1 / 2 - x) ^ 2 = 3 / 4 + x - x ^ 2 := by
  ring

/-- At the outer face of the film, z = (a + b)/2, the strain change on release is −(s/Mm)·f·(4 − 3f), where f = a/(a + b) is the film's fraction of the thickness. -/
theorem strain_change_at_film_face (a b s Mm e0x kap : ℝ) (ha : 0 < a) (hb : 0 < b) (hs : 0 < s) (hMm : 0 < Mm)
    (ee0x : e0x = (-s) * a / (Mm * (a + b)))
    (ekap : kap = 6 * s * a * b / (Mm * (a + b) ^ 3)) :
    e0x - kap * (a + b) / 2 = (-(s / Mm)) * (a / (a + b)) * (4 - 3 * a / (a + b)) := by
  subst ekap ee0x
  field_simp
  ring

end CurlingOfAReleasedFoilA
